import Mathlib

/-!
# Donor ionisation and charge neutrality in an uncompensated semiconductor

A uniform semiconductor in thermal equilibrium contains independent donors with a single level, each neutral or singly positive, and no acceptors. Electrons and holes obey Boltzmann statistics. With k Boltzmann's constant and T the temperature, ea is the conduction band edge minus the Fermi level, divided by kT, and eb is the band edge minus the donor level, divided by kT. gg is the degeneracy of the neutral donor divided by that of the positive donor, and dc is the effective density of states of the conduction band. xn is the electron concentration, xi the intrinsic concentration and xd the donor concentration. x1 = (dc/gg)·exp(−eb) is the electron concentration at which half of the donors are neutral. By mass action the hole concentration is xi²/xn. Neutrality means that xn equals the hole concentration plus the concentration of positive donors, xd·x1/(xn + x1).
-/

open Real

namespace DonorIonisationAndChargeNeutralityIn

/-- The fraction of positive donors, written with the Fermi level as 1/(1 + gg·exp(eb − ea)), equals x1/(xn + x1), where xn = dc·exp(−ea) and x1 = (dc/gg)·exp(−eb). -/
theorem ionised_donor_fraction_from_electron_concentration (ea eb gg dc : ℝ) (hea : 0 < ea) (heb : 0 < eb) (hgg : 0 < gg) (hdc : 0 < dc) :
    1 / (1 + gg * exp (eb - ea)) = dc / gg * exp (-eb) / (dc * exp (-ea) + dc / gg * exp (-eb)) := by
  simp only [Real.exp_add, Real.exp_sub, Real.exp_neg]
  field_simp
  ring

/-- The electron concentration minus the concentrations of holes and positive donors, multiplied by xn·(xn + x1), equals the cubic polynomial xn³ + x1·xn² − (xi² + x1·xd)·xn − x1·xi². -/
theorem neutrality_residual_times_denominators_eq_cubic (xn x1 xi xd : ℝ) (hxn : 0 < xn) (hx1 : 0 < x1) (hxi : 0 < xi) (hxd : 0 < xd) :
    (xn - xi ^ 2 / xn - xd * x1 / (xn + x1)) * xn * (xn + x1) = xn ^ 3 + x1 * xn ^ 2 - (xi ^ 2 + x1 * xd) * xn - x1 * xi ^ 2 := by
  field_simp
  ring

/-- At the point −x1 the neutrality cubic has the value x1²·xd. -/
theorem neutrality_cubic_at_neg_x1 (x1 xi xd : ℝ) (hx1 : 0 < x1) (hxi : 0 < xi) (hxd : 0 < xd) :
    (-x1) ^ 3 + x1 * (-x1) ^ 2 - (xi ^ 2 + x1 * xd) * (-x1) - x1 * xi ^ 2 = x1 ^ 2 * xd := by
  ring

/-- When xd is expressed through xn, x1 and xi by the neutrality condition, xn²·(1 + x1/xn) exceeds xi² + x1·xd by x1 times the hole concentration xi²/xn. -/
theorem excess_over_reduced_form_under_neutrality (xn x1 xi : ℝ) (hxn : 0 < xn) (hx1 : 0 < x1) (hxi : 0 < xi) :
    xn ^ 2 * (1 + x1 / xn) - (xi ^ 2 + x1 * ((xn - xi ^ 2 / xn) * (xn + x1) / x1)) = xi ^ 2 * x1 / xn := by
  field_simp
  ring

/-- When the electron concentration is set equal to the donor concentration xd, the neutrality cubic takes the value xd³ − xi²·(xd + x1). -/
theorem neutrality_cubic_at_donor_concentration (x1 xi xd : ℝ) (hx1 : 0 < x1) (hxi : 0 < xi) (hxd : 0 < xd) :
    xd ^ 3 + x1 * xd ^ 2 - (xi ^ 2 + x1 * xd) * xd - x1 * xi ^ 2 = xd ^ 3 - xi ^ 2 * (xd + x1) := by
  ring

end DonorIonisationAndChargeNeutralityIn
